import Mathlib

/-!
# Bow and residual stress of a wafer with grinding damage on one face

A free wafer of diameter D and thickness H is a linear elastic thin plate in plane stress, isotropic in its plane, with Young's modulus Y and Poisson's ratio v; M = Y/(1−v). Grinding one face adds an equibiaxial misfit strain g, equal to g0 down to depth t and zero below. The in-plane elastic normal strains (total minus misfit) are ex and ey. Height z runs from the mid-plane towards the damaged face. Taken as given from energy minimisation are the total strain a+kz, the stress M(a+kz−g) and the deflection w = −kr²/2 at radius r, with a = g0·t/H and curvature k = 6·g0·t(H−t)/H³. Held flat and unstretched, the layer carries the compressive force per length N = M·g0·t. Polishing removes a depth s ≤ t from the damaged face, leaving the remaining misfit unchanged.
-/

open Real

namespace BowAndResidualStressOfA

/-- For positive strains ex and ey, the normal-strain part of the plane-stress energy density equals Y/(1−v) times the square of the mean strain (ex+ey)/2 plus Y/(1+v) times the square of the half-difference (ex−ey)/2. -/
theorem normal_strain_energy_splits_into_mean_and_difference (Y v ex ey : ℝ) (hY : 0 < Y) (hv : 0 < v) (hex : 0 < ex) (hey : 0 < ey)
    (hne : 2 * (1 - v ^ 2) ≠ 0) (hne1 : 1 - v ≠ 0) :
    Y / (2 * (1 - v ^ 2)) * (ex ^ 2 + ey ^ 2 + 2 * v * ex * ey) = Y / (1 - v) * ((ex + ey) / 2) ^ 2 + Y / (1 + v) * ((ex - ey) / 2) ^ 2 := by
  grind

/-- For the deflection w = −kr²/2, the bow, which is the height of the centre above the rim at r = D/2, equals kD²/8. -/
theorem bow_from_curvature_and_diameter (k D : ℝ) (hk : 0 < k) (hD : 0 < D) :
    (-k) * 0 ^ 2 / 2 - (-k) * (D / 2) ^ 2 / 2 = k * D ^ 2 / 8 := by
  ring

/-- The fraction of N that the layer still carries in the released wafer, given by 1 − t/H − 3t(H−t)²/H³, has derivative −4/H with respect to the layer depth t at t = 0. -/
theorem retained_force_fraction_slope_at_zero_depth (H : ℝ) (hH : 0 < H) :
    deriv (fun t ↦ 1 - t / H - 3 * t * (H - t) ^ 2 / H ^ 3) 0 = (-4) / H := by
  have hder : HasDerivAt (fun t ↦ 1 - t / H - 3 * t * (H - t) ^ 2 / H ^ 3) _ 0 :=
    (((hasDerivAt_id' _).div_const H).const_sub 1).fun_sub ((((hasDerivAt_id' _).const_mul 3).fun_mul (((hasDerivAt_id' _).const_sub H).fun_pow 2)).div_const (H ^ 3))
  rw [hder.deriv]
  field_simp
  ring

/-- The stress M(a − kH/2) at the undamaged face of the released wafer equals −(N/H)(2 − 3t/H). -/
theorem stress_at_undamaged_face (H t g0 Y v : ℝ) (hH : 0 < H) (ht : 0 < t) (hg0 : 0 < g0) (hY : 0 < Y) (hv : 0 < v)
    (hne : 1 - v ≠ 0) :
    Y / (1 - v) * (g0 * t / H - H / 2 * 6 * g0 * t * (H - t) / H ^ 3) = (-(Y / (1 - v) * g0 * t / H)) * (2 - 3 * t / H) := by
  field_simp
  ring

/-- The curvature after polishing, given by 6·g0·(t−s)(H−t)/(H−s)³, has derivative −6·g0·(H−t)(H+2s−3t)/(H−s)⁴ with respect to the removed depth s, for s > 0 and s ≠ H. -/
theorem curvature_derivative_with_polished_depth (H t g0 s : ℝ) (hH : 0 < H) (ht : 0 < t) (hg0 : 0 < g0) (hs : 0 < s)
    (hne : (H - s) ^ 3 ≠ 0) (hne1 : (H - s) ^ 4 ≠ 0) :
    deriv (fun s ↦ 6 * g0 * (t - s) * (H - t) / (H - s) ^ 3) s = (-6) * g0 * (H - t) * (H + 2 * s - 3 * t) / (H - s) ^ 4 := by
  have hder : HasDerivAt (fun s ↦ 6 * g0 * (t - s) * (H - t) / (H - s) ^ 3) _ s :=
    ((((hasDerivAt_id' _).const_sub t).const_mul (6 * g0)).mul_const (H - t)).fun_div (((hasDerivAt_id' _).const_sub H).fun_pow 3) hne
  rw [hder.deriv]
  grind

end BowAndResidualStressOfA
